import Mathlib

/-!
# Open via stub on a matched line: notch width and direct transmission

An open-ended via stub, modelled as a uniform, lossless, single-mode transmission line, branches off a lossless, matched signal line at a point junction. Za is the characteristic impedance of the signal line, Zb that of the stub, and Zpar their parallel combination; tq is the stub's one-way transit time.

Transmission past the stub has its first notch at the frequency 1/(4·tq). For a chosen insertion loss Λ₀ > 0 in decibels, put uu = √(10^(Λ₀/10) − 1). The frequency band around the notch in which the loss exceeds Λ₀ has the width arctan(Za/(2·Zb·uu))/(π·tq), an expression taken as given here.

Before any echo returns from the open end, an incident wave sees the load Zpar and is reflected with the voltage coefficient (Zpar − Za)/(Zpar + Za). The directly transmitted voltage, relative to the incident one, is one plus this coefficient.
-/

open Real

namespace OpenViaStubOnAMatched

/-- For positive Za, Zb, uu and tq, the derivative of the notch width arctan(Za/(2·Zb·uu))/(π·tq) with respect to the stub impedance Zb, at fixed Za, uu and tq, is −2·Za·uu/(π·tq·(Za² + 4·Zb²·uu²)). -/
theorem notch_width_deriv_stub_impedance (Za Zb uu tq : ℝ) (hZa : 0 < Za) (hZb : 0 < Zb) (huu : 0 < uu) (htq : 0 < tq) :
    deriv (fun Zb ↦ arctan (Za / (2 * Zb * uu)) / (π * tq)) Zb = (-2) * Za * uu / (π * tq * (Za ^ 2 + 4 * Zb ^ 2 * uu ^ 2)) := by
  have hder : HasDerivAt (fun Zb ↦ arctan (Za / (2 * Zb * uu)) / (π * tq)) _ Zb :=
    ((hasDerivAt_const _ Za).fun_div (((hasDerivAt_id' _).const_mul 2).mul_const uu) (by positivity)).arctan.div_const (π * tq)
  rw [hder.deriv]
  field_simp
  ring

/-- For positive impedances Za and Zb, one plus the voltage reflection coefficient of the parallel load Zpar = Za·Zb/(Za + Zb) on the signal line equals 1/(1 + Za/(2·Zb)). -/
theorem direct_transmission_coefficient_of_junction (Za Zb Zpar : ℝ) (hZa : 0 < Za) (hZb : 0 < Zb) (eZpar : Zpar = Za * Zb / (Za + Zb)) :
    1 + (Zpar - Za) / (Zpar + Za) = 1 / (1 + Za / (2 * Zb)) := by
  subst eZpar
  field_simp
  ring

end OpenViaStubOnAMatched
